import Mathlib

/-!
# Carry delay of staircase and trapezoid block layouts in a carry-skip adder

A carry-skip adder of na bits has ma blocks, numbered from the least significant end. Generate and propagate signals are settled at time zero. Rippling a carry through one bit, or forming a sum bit, takes time ra; skipping any block takes sa; sg = sa/ra. The slowest carry from block i to block j > i has path delay ra·(bᵢ+bⱼ) + sa·(j−i−1), where bᵢ and bⱼ are the block lengths.

In the staircase layout, lengths rise from 1 at both ends by one bit per block. In the trapezoid layout, they rise from the end-block length ba by sa/ra per block, so na = ma·ba + (sa/ra)·(ma·(ma−2)+ep)/4, where ep is 1 for odd ma and 0 for even ma. These formulas are taken as given. The theorems are algebraic identities in positive real variables.
-/

open Real

namespace CarryDelayOfStaircaseAndTrapezoid

/-- With the staircase bounds i and ma + 1 − j inserted for the lengths of blocks i and j, the path delay equals ma·ra + (sa − ra)·(j − i − 1). -/
theorem staircase_path_delay_bound_eq (ra sa ma i j : ℝ) (hra : 0 < ra) (hsa : 0 < sa) (hma : 0 < ma) (hi : 0 < i) (hj : 0 < j) :
    ra * (i + ma + 1 - j) + sa * (j - i - 1) = ma * ra + (sa - ra) * (j - i - 1) := by
  ring

/-- With the trapezoid bounds ba + (sa/ra)·(i − 1) and ba + (sa/ra)·(ma − j) inserted for the lengths of blocks i and j, the path delay equals 2·ra·ba + sa·(ma − 2), whatever i and j are. This is the delay from the first block to the last. -/
theorem trapezoid_path_delay_bound_eq_end_to_end_delay (ra sa ma ba i j : ℝ) (hra : 0 < ra) (hsa : 0 < sa) (hma : 0 < ma) (hba : 0 < ba)
    (hi : 0 < i) (hj : 0 < j) :
    ra * (ba + sa / ra * (i - 1) + (ba + sa / ra * (ma - j))) + sa * (j - i - 1) = 2 * ra * ba + sa * (ma - 2) := by
  field_simp
  ring

/-- For positive ep, as with an odd number of blocks, expressing the end-block length through the bit count na turns the trapezoid's first-to-last delay into 2·na·ra/ma + sa·(ma/2 − 1) − ep·sa/(2·ma). -/
theorem trapezoid_delay_in_terms_of_bit_count (ra sa na ma ep : ℝ) (hra : 0 < ra) (hsa : 0 < sa) (hna : 0 < na) (hma : 0 < ma)
    (hep : 0 < ep) :
    2 * ra * (na - sa / ra * (ma * (ma - 2) + ep) / 4) / ma + sa * (ma - 2) = 2 * na * ra / ma + sa * (ma / 2 - 1) - ep * sa / (2 * ma) := by
  field_simp
  ring

/-- At ma = 2·√(na/sg), the expression na/ma − sg·(ma − 2)/4 for the end-block length of a trapezoid with an even number of blocks equals sg/2. -/
theorem end_block_length_eq_half_skip_ratio (na sg : ℝ) (hna : 0 < na) (hsg : 0 < sg) :
    na / (2 * √(na / sg)) - sg * (2 * √(na / sg) - 2) / 4 = sg / 2 := by
  grind

/-- Adding the correction −sa/(2·ma) for an odd number of blocks to the delay term 2·na·ra/ma is the same as replacing na by na − sa/(4·ra) in that term. -/
theorem odd_block_correction_eq_bit_count_shift (ra sa na ma : ℝ) (hra : 0 < ra) (hsa : 0 < sa) (hna : 0 < na) (hma : 0 < ma) :
    2 * na * ra / ma - sa / (2 * ma) = 2 * ra * (na - sa / (4 * ra)) / ma := by
  field_simp
  ring

end CarryDelayOfStaircaseAndTrapezoid
